import Mathlib

/-!
# Centre temperature of a laser spot on preheated silicon

A stationary laser deposits absorbed power p on a silicon half-space, with Gaussian surface flux of 1/e radius b. In steady state, heat leaves only by conduction into the solid, whose far temperature is the preheat t0. The conductivity is modelled as k(T) = a/(T − t) for T > t, with constant coefficient a and temperature offset t. With d = t0 − t, the conductivity at the preheat is a/d.

The Kirchhoff variable s is the temperature rise for constant conductivity a/d; the actual temperature is T = t + d·exp(s/d). A surface point source of power p gives s = p/(2πar/d) at distance r. The Gaussian spot gives the central value θc = p/(2√π(a/d)b), hence the centre temperature Tc = t + d·exp(u), with u = p/(2√π·a·b). The theorems take these expressions as given and evaluate their derivatives.
-/

open Real

namespace CentreTemperatureOfALaserSpot

/-- For T = t + d·exp(s/d), the conductivity k(T) times the derivative of T with respect to the Kirchhoff variable s equals a/d, the conductivity at the preheat temperature. -/
theorem conductivity_mul_deriv_temperature_eq_preheat_conductivity (a t d s : ℝ) (ha : 0 < a) (ht : 0 < t) (hd : 0 < d) (hs : 0 < s) :
    a / (d * exp (s / d)) * deriv (fun s ↦ t + d * exp (s / d)) s = a / d := by
  have hder : HasDerivAt (fun s ↦ t + d * exp (s / d)) _ s :=
    (((hasDerivAt_id' _).div_const d).exp.const_mul d).const_add t
  rw [hder.deriv]
  field_simp

/-- For the point-source profile T(r) = t + d·exp(p/(2πar)), the outward heat flow −2πr²·k(T)·∂T/∂r through a hemisphere of any radius r > 0 equals the power p. -/
theorem point_source_heat_flow_through_hemisphere_eq_power (r a p t d : ℝ) (hr : 0 < r) (ha : 0 < a) (hp : 0 < p) (ht : 0 < t) (hd : 0 < d) :
    (-2) * π * r ^ 2 * a / (d * exp (p / (2 * π * a * r))) * deriv (fun r ↦ t + d * exp (p / (2 * π * a * r))) r = p := by
  have hder : HasDerivAt (fun r ↦ t + d * exp (p / (2 * π * a * r))) _ r :=
    (((hasDerivAt_const _ p).fun_div ((hasDerivAt_id' _).const_mul (2 * π * a)) (by positivity)).exp.const_mul d).const_add t
  rw [hder.deriv]
  field_simp
  ring

/-- At fixed spot radius and preheat, p·∂Tc/∂p equals exp(u) times θc, the central temperature rise for constant conductivity a/d. -/
theorem centre_temperature_response_to_power (a b p t d : ℝ) (ha : 0 < a) (hb : 0 < b) (hp : 0 < p) (ht : 0 < t) (hd : 0 < d) :
    p * deriv (fun p ↦ t + d * exp (p / (2 * √π * a * b))) p = exp (p / (2 * √π * a * b)) * p / (2 * √π * (a / d) * b) := by
  have hder : HasDerivAt (fun p ↦ t + d * exp (p / (2 * √π * a * b))) _ p :=
    (((hasDerivAt_id' _).div_const (2 * √π * a * b)).exp.const_mul d).const_add t
  rw [hder.deriv]
  field_simp

/-- At fixed power and preheat, the centre temperature depends on the spot radius b according to b·∂Tc/∂b = −exp(u)·θc. -/
theorem centre_temperature_response_to_radius_at_fixed_power (a b p t d : ℝ) (ha : 0 < a) (hb : 0 < b) (hp : 0 < p) (ht : 0 < t) (hd : 0 < d) :
    b * deriv (fun b ↦ t + d * exp (p / (2 * √π * a * b))) b = (-exp (p / (2 * √π * a * b))) * p / (2 * √π * (a / d) * b) := by
  have hder : HasDerivAt (fun b ↦ t + d * exp (p / (2 * √π * a * b))) _ b :=
    (((hasDerivAt_const _ p).fun_div ((hasDerivAt_id' _).const_mul (2 * √π * a)) (by positivity)).exp.const_mul d).const_add t
  rw [hder.deriv]
  field_simp
  ring

/-- At fixed power and spot radius, the derivative of the centre temperature Tc = t + (t0 − t)·exp(u) with respect to the preheat temperature t0 equals exp(u). -/
theorem centre_temperature_response_to_preheat (a b p t t0 : ℝ) (ha : 0 < a) (hb : 0 < b) (hp : 0 < p) (ht : 0 < t) (ht0 : 0 < t0) :
    deriv (fun t0 ↦ t + (t0 - t) * exp (p / (2 * √π * a * b))) t0 = exp (p / (2 * √π * a * b)) := by
  have hder : HasDerivAt (fun t0 ↦ t + (t0 - t) * exp (p / (2 * √π * a * b))) _ t0 :=
    (((hasDerivAt_id' _).sub_const t).mul_const (exp (p / (2 * √π * a * b)))).const_add t
  rw [hder.deriv]
  ring

end CentreTemperatureOfALaserSpot
